import Mathlib

/-!
# Elmore delay of a segmented memory wordline

A main wordline drives n sub-wordline drivers at equally spaced taps, the last at its far end. Each sub-driver drives one of n equal pieces of the local wordline from the end farther from the main driver. Wires and gates are linear, and drivers are ideal voltage steps. The summed delay is the Elmore delay from the main driver to the last tap plus that along one piece. Without the main line's own RC term, which does not depend on n, it is a(n + 1)/2 + b/(2n²).

Here a is the total main-line resistance times the input capacitance of one sub-driver, and b is the total resistance times the total capacitance of the local wordline. In the first two theorems x is the number of pieces n, taken as real. In the third, g is the real n that minimises the delay, with g³ = 2b/a, and x is the ratio n/g.
-/

open Real

namespace ElmoreDelayOfASegmentedMemory

/-- Going from x to x + 1 pieces changes the summed delay by a/2 − b(2x + 1)/(2x²(x + 1)²). -/
theorem delay_change_for_one_more_piece (x a b : ℝ) (hx : 0 < x) (ha : 0 < a) (hb : 0 < b) :
    a * (x + 2) / 2 + b / (2 * (x + 1) ^ 2) - (a * (x + 1) / 2 + b / (2 * x ^ 2)) = a / 2 - b * (2 * x + 1) / (2 * x ^ 2 * (x + 1) ^ 2) := by
  field_simp
  ring

/-- Doubling the number of pieces from x to 2x changes the summed delay by ax/2 − 3b/(8x²). -/
theorem delay_change_for_doubled_pieces (x a b : ℝ) (hx : 0 < x) (ha : 0 < a) (hb : 0 < b) :
    a * (2 * x + 1) / 2 + b / (2 * (2 * x) ^ 2) - (a * (x + 1) / 2 + b / (2 * x ^ 2)) = a * x / 2 - 3 * b / (8 * x ^ 2) := by
  ring

/-- With xg pieces, the part of the summed delay that varies with the number of pieces is (2x + 1/x²)/3 times 3ag/4, its value at the optimum. -/
theorem varying_delay_relative_to_optimum (x a g : ℝ) (hx : 0 < x) (ha : 0 < a) (hg : 0 < g) :
    (a * x * g / 2 + a * g ^ 3 / (4 * (x * g) ^ 2)) / (3 * a * g / 4) = (2 * x + 1 / x ^ 2) / 3 := by
  field_simp
  ring

end ElmoreDelayOfASegmentedMemory
